import Mathlib

/-!
# Scaling of the potential integrals of a sech² graded-index guide

A TE field ψ in a guide with index profile n² = nₛ² + Δ·sech²(x/a) obeys −ψ″ + Uψ = k²ψ. Here nₛ is the background index, k the transverse wave number in the background, U = −(g/a²)·sech²(x/a), g = (2π/λ)²a²Δ, and λ the vacuum wavelength. A reference guide with contrast Δ₀, width a₀ and wavelength λ₀ has g = 2. A changed guide is described by the positive ratios et = Δ/Δ₀, rr = a/a₀ and ro = λ/λ₀, so its strength is g = 2·et·rr²/ro².

The integrals of the potential over all x are taken as given: −a₀∫U dx = 2g/rr and a₀³∫U² dx = 4g²/(3·rr³). For the reference guide these equal 4 and 16/3. The factors u and v denote ∫U dx and ∫U² dx divided by their reference values.
-/

open Real

namespace ScalingOfThePotentialIntegralsOf

/-- With g = 2·et·rr²/ro², the expression 2g/rr for −a₀∫U dx, divided by its reference value 4, equals u = et·rr/ro². -/
theorem potential_integral_scaling_factor (et rr ro : ℝ) (het : 0 < et) (hrr : 0 < rr) (hro : 0 < ro) :
    2 * (2 * et * rr ^ 2 / ro ^ 2) / rr / 4 = et * rr / ro ^ 2 := by
  field_simp
  ring

/-- With g = 2·et·rr²/ro², the expression 4g²/(3·rr³) for a₀³∫U² dx, divided by its reference value 16/3, equals v = et²·rr/ro⁴. -/
theorem squared_potential_integral_scaling_factor (et rr ro : ℝ) (het : 0 < et) (hrr : 0 < rr) (hro : 0 < ro) :
    4 * (2 * et * rr ^ 2 / ro ^ 2) ^ 2 / (3 * rr ^ 3) / (16 / 3) = et ^ 2 * rr / ro ^ 4 := by
  field_simp
  ring

/-- The scaling factors u = et·rr/ro² and v = et²·rr/ro⁴ satisfy u³/v = g/2, where g = 2·et·rr²/ro² is the strength of the changed guide. -/
theorem u_cubed_over_v_eq_half_strength (et rr ro : ℝ) (het : 0 < et) (hrr : 0 < rr) (hro : 0 < ro) :
    (et * rr / ro ^ 2) ^ 3 / (et ^ 2 * rr / ro ^ 4) = 2 * et * rr ^ 2 / ro ^ 2 / 2 := by
  field_simp

end ScalingOfThePotentialIntegralsOf
